import Mathlib

/-!
# Gallium drive-in in silicon: dependence on dose, background, time and temperature

Gallium diffuses into silicon filling x ≥ 0 with uniform donor concentration N. The dose Q (atoms per area) starts as a thin sheet at the reflecting surface x = 0, each atom supplies one acceptor, and the diffusivity D is constant during a run. At time t the concentration at depth x is Cx = Cs·exp(−x²/(4Dt)), where Cs = Q/√(πDt) is the surface concentration. With Lam = ln(Cs/N) and Cs > N, the junction, where the concentration equals N, lies at depth xⱼ; X2 = xⱼ² = 4Dt·Lam is the square of that depth. The diffusivity is assumed proportional to exp(−Es/Ts), where Ts is the absolute temperature and Es = E/k is the activation energy divided by Boltzmann's constant. The number u is a positive scale factor.
-/

open Real

namespace GalliumDriveInInSiliconDependence

/-- At fixed dose and diffusivity, the logarithmic derivative of the surface concentration with respect to time, (t/Cs)·∂Cs/∂t, is −1/2. -/
theorem surface_concentration_log_slope_in_time (D t Q Cs : ℝ) (hD : 0 < D) (ht : 0 < t) (hQ : 0 < Q) (eCs : Cs = Q / √(π * D * t)) :
    t * deriv (fun t ↦ Q / √(π * D * t)) t / Cs = (-1) / 2 := by
  subst eCs
  have hder : HasDerivAt (fun t ↦ Q / √(π * D * t)) _ t :=
    (hasDerivAt_const _ Q).fun_div (((hasDerivAt_id' _).const_mul (π * D)).sqrt (by positivity)) (by positivity)
  rw [hder.deriv]
  field_simp
  rw [Real.sq_sqrt (by positivity)]
  ring

/-- For Lam ≠ 0, Q·(∂X2/∂Q)/(2·X2) equals 1/(2·Lam). Where a junction exists, this is ∂ ln xⱼ/∂ ln Q at fixed D, t and N. -/
theorem junction_depth_log_slope_in_dose (D t Q N Cs Lam X2 : ℝ) (hD : 0 < D) (ht : 0 < t) (hQ : 0 < Q) (hN : 0 < N)
    (hne : 2 * X2 ≠ 0) (hne1 : 2 * Lam ≠ 0) (eCs : Cs = Q / √(π * D * t))
    (eLam : Lam = log (Cs / N)) (eX2 : X2 = 4 * D * t * Lam) :
    Q * deriv (fun Q ↦ 4 * D * t * log (Q / √(π * D * t) / N)) Q / (2 * X2) = 1 / (2 * Lam) := by
  subst eX2 eLam eCs
  have hder : HasDerivAt (fun Q ↦ 4 * D * t * log (Q / √(π * D * t) / N)) _ Q :=
    ((((hasDerivAt_id' _).div_const (√(π * D * t))).div_const N).log (by positivity)).const_mul (4 * D * t)
  rw [hder.deriv]
  field_simp

/-- For Lam ≠ 0, N·(∂X2/∂N)/(2·X2) equals −1/(2·Lam). Where a junction exists, this is ∂ ln xⱼ/∂ ln N at fixed D, t and Q. -/
theorem junction_depth_log_slope_in_donor_background (D t Q N Cs Lam X2 : ℝ) (hD : 0 < D) (ht : 0 < t) (hQ : 0 < Q) (hN : 0 < N)
    (hne : 2 * X2 ≠ 0) (hne1 : 2 * Lam ≠ 0) (eCs : Cs = Q / √(π * D * t))
    (eLam : Lam = log (Cs / N)) (eX2 : X2 = 4 * D * t * Lam) :
    N * deriv (fun N ↦ 4 * D * t * log (Q / √(π * D * t) / N)) N / (2 * X2) = (-1) / (2 * Lam) := by
  subst eX2 eLam eCs
  have hder : HasDerivAt (fun N ↦ 4 * D * t * log (Q / √(π * D * t) / N)) _ N :=
    (((hasDerivAt_const _ (Q / √(π * D * t))).fun_div (hasDerivAt_id' _) (by positivity)).log (by positivity)).const_mul (4 * D * t)
  rw [hder.deriv]
  field_simp
  ring

/-- The temperature derivative of the diffusivity's Arrhenius factor exp(−Es/Ts), divided by the factor itself, is Es/Ts². -/
theorem arrhenius_factor_relative_slope_in_temperature (Ts Es : ℝ) (hTs : 0 < Ts) (hEs : 0 < Es) :
    deriv (fun Ts ↦ exp ((-Es) / Ts)) Ts / exp ((-Es) / Ts) = Es / Ts ^ 2 := by
  have hder : HasDerivAt (fun Ts ↦ exp ((-Es) / Ts)) _ Ts :=
    ((hasDerivAt_const _ (-Es)).fun_div (hasDerivAt_id' _) (by positivity)).exp
  rw [hder.deriv]
  field_simp
  ring

/-- At fixed dose, multiplying the diffusivity by u and dividing the time by u leaves the concentration Cx unchanged at every depth x > 0. -/
theorem profile_unchanged_when_time_compensates_diffusivity (x D t Q u Cs Cx : ℝ) (hx : 0 < x) (hD : 0 < D) (ht : 0 < t) (hQ : 0 < Q) (hu : 0 < u)
    (eCs : Cs = Q / √(π * D * t)) (eCx : Cx = Cs * exp ((-x ^ 2) / (4 * D * t))) :
    Q / √(π * (u * D) * (t / u)) * exp ((-x ^ 2) / (4 * (u * D) * (t / u))) = Cx := by
  subst eCx eCs
  field_simp

end GalliumDriveInInSiliconDependence
